import Mathlib

/-!
# Germanium diffusion in silicon by two parallel mechanisms

Dilute germanium diffuses in silicon through vacancies and self-interstitials, and the two contributions to the diffusion coefficient add. Each follows an Arrhenius law with temperature-independent constants.

Here x is 1/(kT), and xc is its value where the two contributions are equal, each then being A. The activation enthalpies are q1 for vacancies and q2 for interstitials. At x the contributions are f1 and f2, and w = f1/(f1 + f2) is the vacancy share.

With vacancies at equilibrium, interstitials are held at s times their equilibrium concentration, and their contribution is taken as proportional to s. The ratio of the vacancy to the interstitial contribution at s = 1 is r, and ws = r/(r + s) is the vacancy share at s.

In the last theorem, s = 1, d is the enthalpy difference q2 − q1, and u is x − xc, both positive.
-/

open Real

namespace GermaniumDiffusionInSiliconByTwo

/-- The apparent activation enthalpy, minus the derivative of the logarithm of the total diffusion coefficient with respect to x, is w·q1 + (1 − w)·q2. This is the mean of the two enthalpies weighted by the shares of the mechanisms. -/
theorem apparent_enthalpy_eq_weighted_mean (x xc q1 q2 A f1 f2 w : ℝ) (hx : 0 < x) (hxc : 0 < xc) (hq1 : 0 < q1) (hq2 : 0 < q2)
    (hA : 0 < A) (ef1 : f1 = A * exp ((-q1) * (x - xc)))
    (ef2 : f2 = A * exp ((-q2) * (x - xc))) (ew : w = f1 / (f1 + f2)) :
    -deriv (fun x ↦ log (A * exp ((-q1) * (x - xc)) + A * exp ((-q2) * (x - xc)))) x = w * q1 + (1 - w) * q2 := by
  subst ew ef2 ef1
  have hder : HasDerivAt (fun x ↦ log (A * exp ((-q1) * (x - xc)) + A * exp ((-q2) * (x - xc)))) _ x :=
    (((((hasDerivAt_id' _).sub_const xc).const_mul (-q1)).exp.const_mul A).fun_add ((((hasDerivAt_id' _).sub_const xc).const_mul (-q2)).exp.const_mul A)).log (by positivity)
  rw [hder.deriv]
  field_simp
  ring

/-- The derivative of the vacancy share with respect to x is the product of the two shares times the enthalpy difference q2 − q1. -/
theorem deriv_vacancy_share (x xc q1 q2 A f1 f2 w : ℝ) (hx : 0 < x) (hxc : 0 < xc) (hq1 : 0 < q1) (hq2 : 0 < q2)
    (hA : 0 < A) (ef1 : f1 = A * exp ((-q1) * (x - xc)))
    (ef2 : f2 = A * exp ((-q2) * (x - xc))) (ew : w = f1 / (f1 + f2)) :
    deriv (fun x ↦ A * exp ((-q1) * (x - xc)) / (A * exp ((-q1) * (x - xc)) + A * exp ((-q2) * (x - xc)))) x = w * (1 - w) * (q2 - q1) := by
  subst ew ef2 ef1
  have hder : HasDerivAt (fun x ↦ A * exp ((-q1) * (x - xc)) / (A * exp ((-q1) * (x - xc)) + A * exp ((-q2) * (x - xc)))) _ x :=
    ((((hasDerivAt_id' _).sub_const xc).const_mul (-q1)).exp.const_mul A).fun_div (((((hasDerivAt_id' _).sub_const xc).const_mul (-q1)).exp.const_mul A).fun_add ((((hasDerivAt_id' _).sub_const xc).const_mul (-q2)).exp.const_mul A)) (by positivity)
  rw [hder.deriv]
  field_simp
  ring

/-- At fixed r, the derivative of the product of the two shares with respect to ln s is (2·ws − 1) times that product. -/
theorem share_product_deriv_log_supersaturation (s r ws : ℝ) (hs : 0 < s) (hr : 0 < r) (ews : ws = r / (r + s)) :
    s * deriv (fun s ↦ r / (r + s) * (1 - r / (r + s))) s = (2 * ws - 1) * ws * (1 - ws) := by
  subst ews
  have hder : HasDerivAt (fun s ↦ r / (r + s) * (1 - r / (r + s))) _ s :=
    ((hasDerivAt_const _ r).fun_div ((hasDerivAt_id' _).const_add r) (by positivity)).fun_mul (((hasDerivAt_const _ r).fun_div ((hasDerivAt_id' _).const_add r) (by positivity)).const_sub 1)
  rw [hder.deriv]
  field_simp
  ring

/-- At s = r², the product of the two shares is r/(1 + r)², the same as at s = 1. -/
theorem share_product_at_supersaturation_r_sq (r : ℝ) (hr : 0 < r) :
    r / (r + r ^ 2) * (1 - r / (r + r ^ 2)) = r / (1 + r) ^ 2 := by
  field_simp
  ring

/-- For the curvature d²/(4·cosh²(d·u/2)) of the Arrhenius plot against x, the derivative of its logarithm with respect to ln d at fixed u is 2 − d·u·tanh(d·u/2). -/
theorem log_curvature_deriv_log_enthalpy_gap (d u : ℝ) (hd : 0 < d) (hu : 0 < u) :
    d * deriv (fun d ↦ log (d ^ 2 / (4 * (cosh (d * u / 2)) ^ 2))) d = 2 - d * u * tanh (d * u / 2) := by
  have hder : HasDerivAt (fun d ↦ log (d ^ 2 / (4 * (cosh (d * u / 2)) ^ 2))) _ d :=
    (((hasDerivAt_id' _).fun_pow 2).fun_div (((((hasDerivAt_id' _).mul_const u).div_const 2).cosh.fun_pow 2).const_mul 4) (by positivity)).log (by positivity)
  rw [hder.deriv]
  simp only [Real.sinh_eq, Real.cosh_eq, Real.tanh_eq_sinh_div_cosh]
  field_simp
  ring

end GermaniumDiffusionInSiliconByTwo
